import Mathlib

/-!
# Collapse time of a circular via wall with a conserved growth catalyst

Metal grows inward on the wall of a circular via, whose open radius rr starts at Rr. An adsorbed catalyst with initial coverage p is conserved on the shrinking wall, so its coverage is p·Rr/rr until it saturates at 1, at radius p·Rr; afterwards it stays 1. The growth speed is u0 + u1·coverage, with u0 the uncatalysed speed and u1 the catalytic coefficient, both positive constants. Before saturation the speed is u0 + aa/rr, where aa = u1·p·Rr. A derivative with respect to rr, multiplied by d(rr)/dt = −(u0 + aa/rr), is then a time derivative. The time to reach rr before saturation is the integral of w/(u0·w + aa) over the radius w from rr to Rr. The scaled radius is x = rr/Rr, the catalytic strength is kk = u1/u0, and scaled time is time multiplied by u0/Rr. log is the natural logarithm.
-/

open Real

namespace CollapseTimeOfACircularVia

/-- Before saturation, the rate of change of the coverage p·Rr/rr, written by the chain rule, equals the curvature 1/rr times the growth speed times the coverage. -/
theorem coverage_rate_eq_curvature_mul_speed_mul_coverage (p u0 Rr rr aa : ℝ) (hp : 0 < p) (hu0 : 0 < u0) (hRr : 0 < Rr) (hrr : 0 < rr)
    (haa : 0 < aa) :
    deriv (fun rr ↦ p * Rr / rr) rr * (-(u0 + aa / rr)) = 1 / rr * (u0 + aa / rr) * (p * Rr / rr) := by
  have hder : HasDerivAt (fun rr ↦ p * Rr / rr) _ rr :=
    (hasDerivAt_const _ (p * Rr)).fun_div (hasDerivAt_id' _) (by positivity)
  rw [hder.deriv]
  ring

/-- Before saturation, the rate of change of the growth speed u0 + aa/rr, written by the chain rule, equals aa times the speed divided by rr². -/
theorem wall_acceleration_eq_aa_mul_speed_div_radius_sq (u0 rr aa : ℝ) (hu0 : 0 < u0) (hrr : 0 < rr) (haa : 0 < aa) :
    deriv (fun rr ↦ u0 + aa / rr) rr * (-(u0 + aa / rr)) = aa * (u0 + aa / rr) / rr ^ 2 := by
  have hder : HasDerivAt (fun rr ↦ u0 + aa / rr) _ rr :=
    ((hasDerivAt_const _ aa).fun_div (hasDerivAt_id' _) (by positivity)).const_add u0
  rw [hder.deriv]
  ring

/-- Before saturation, the rate of change of the deposited volume per unit via length, π·(Rr² − rr²), written by the chain rule, equals 2π·(u0·rr + aa). -/
theorem volume_deposition_rate_per_length (u0 Rr rr aa : ℝ) (hu0 : 0 < u0) (hRr : 0 < Rr) (hrr : 0 < rr) (haa : 0 < aa) :
    deriv (fun rr ↦ π * (Rr ^ 2 - rr ^ 2)) rr * (-(u0 + aa / rr)) = 2 * π * (u0 * rr + aa) := by
  have hder : HasDerivAt (fun rr ↦ π * (Rr ^ 2 - rr ^ 2)) _ rr :=
    (((hasDerivAt_id' _).fun_pow 2).const_sub (Rr ^ 2)).const_mul π
  rw [hder.deriv]
  field_simp
  ring

/-- The integrand w/(u0·w + aa) of the collapse time equals the catalyst-free term 1/u0 minus (aa/u0)/(u0·w + aa). -/
theorem collapse_time_integrand_split (w u0 aa : ℝ) (hw : 0 < w) (hu0 : 0 < u0) (haa : 0 < aa) :
    w / (u0 * w + aa) = 1 / u0 - aa / u0 / (u0 * w + aa) := by
  field_simp
  ring

/-- The collapse-time expression (Rr − rr)/u0 − (aa/u0²)·log((u0·Rr + aa)/(u0·rr + aa)) has derivative −rr/(u0·rr + aa) with respect to rr, the reciprocal of d(rr)/dt before saturation. -/
theorem collapse_time_deriv_eq_reciprocal_radial_velocity (u0 Rr rr aa : ℝ) (hu0 : 0 < u0) (hRr : 0 < Rr) (hrr : 0 < rr) (haa : 0 < aa) :
    deriv (fun rr ↦ (Rr - rr) / u0 - aa / u0 ^ 2 * log ((u0 * Rr + aa) / (u0 * rr + aa))) rr = (-rr) / (u0 * rr + aa) := by
  have hder : HasDerivAt (fun rr ↦ (Rr - rr) / u0 - aa / u0 ^ 2 * log ((u0 * Rr + aa) / (u0 * rr + aa))) _ rr :=
    (((hasDerivAt_id' _).const_sub Rr).div_const u0).fun_sub ((((hasDerivAt_const _ (u0 * Rr + aa)).fun_div (((hasDerivAt_id' _).const_mul u0).add_const aa) (by positivity)).log (by positivity)).const_mul (aa / u0 ^ 2))
  rw [hder.deriv]
  field_simp
  ring

/-- At the saturation radius p·Rr, with aa = u1·p·Rr, the collapse-time expression equals Rr·(1 − p)/u0 − (u1·p·Rr/u0²)·log((u0 + u1·p)/(p·(u0 + u1))). -/
theorem collapse_time_at_saturation_radius (p u0 u1 Rr : ℝ) (hp : 0 < p) (hu0 : 0 < u0) (hu1 : 0 < u1) (hRr : 0 < Rr) :
    (Rr - p * Rr) / u0 - u1 * p * Rr / u0 ^ 2 * log ((u0 * Rr + u1 * p * Rr) / (u0 * (p * Rr) + u1 * p * Rr)) = Rr * (1 - p) / u0 - u1 * p * Rr / u0 ^ 2 * log ((u0 + u1 * p) / (p * (u0 + u1))) := by
  field_simp

/-- With rr = x·Rr and aa = kk·u0·p·Rr, the collapse-time expression multiplied by u0/Rr equals 1 − x − kk·p·log((1 + kk·p)/(x + kk·p)). -/
theorem collapse_time_in_scaled_variables (x p kk u0 Rr : ℝ) (hx : 0 < x) (hp : 0 < p) (hkk : 0 < kk) (hu0 : 0 < u0) (hRr : 0 < Rr) :
    u0 / Rr * ((Rr - x * Rr) / u0 - kk * u0 * p * Rr / u0 ^ 2 * log ((u0 * Rr + kk * u0 * p * Rr) / (u0 * (x * Rr) + kk * u0 * p * Rr))) = 1 - x - kk * p * log ((1 + kk * p) / (x + kk * p)) := by
  field_simp

/-- At fixed initial coverage p, the scaled closure time 1 − p − kk·p·log((1 + kk·p)/(p·(1 + kk))) + p/(1 + kk) has derivative −p·(1 + log(1/p)) with respect to kk at kk = 0. -/
theorem scaled_closure_time_deriv_at_zero_catalytic_strength (p : ℝ) (hp : 0 < p) (hne : p * (1 + 0) ≠ 0) :
    deriv (fun kk ↦ 1 - p - kk * p * log ((1 + kk * p) / (p * (1 + kk))) + p / (1 + kk)) 0 = (-p) * (1 + log (1 / p)) := by
  have hder : HasDerivAt (fun kk ↦ 1 - p - kk * p * log ((1 + kk * p) / (p * (1 + kk))) + p / (1 + kk)) _ 0 :=
    ((((hasDerivAt_id' _).mul_const p).fun_mul (((((hasDerivAt_id' _).mul_const p).const_add 1).fun_div (((hasDerivAt_id' _).const_add 1).const_mul p) (by positivity)).log (by positivity))).const_sub (1 - p)).fun_add ((hasDerivAt_const _ p).fun_div ((hasDerivAt_id' _).const_add 1) (by positivity))
  rw [hder.deriv]
  ring

/-- Evaluated at full initial coverage, p = 1, the expression for the scaled closure time equals 1/(1 + kk). -/
theorem scaled_closure_time_at_full_coverage (kk : ℝ) (hkk : 0 < kk) :
    1 - 1 - kk * 1 * log ((1 + kk * 1) / (1 * (1 + kk))) + 1 / (1 + kk) = 1 / (1 + kk) := by
  norm_num

/-- As a function of the scaled radius x, log(x + kk·p) + kk·p/(x + kk·p) is an antiderivative of x/(x + kk·p)². This is the integrand that appears, with the factor −kk, in the derivative of the scaled closure time with respect to p. -/
theorem antiderivative_of_coverage_sensitivity_integrand (x p kk : ℝ) (hx : 0 < x) (hp : 0 < p) (hkk : 0 < kk) :
    deriv (fun x ↦ log (x + kk * p) + kk * p / (x + kk * p)) x = x / (x + kk * p) ^ 2 := by
  have hder : HasDerivAt (fun x ↦ log (x + kk * p) + kk * p / (x + kk * p)) _ x :=
    (((hasDerivAt_id' _).add_const (kk * p)).log (by positivity)).fun_add ((hasDerivAt_const _ (kk * p)).fun_div ((hasDerivAt_id' _).add_const (kk * p)) (by positivity))
  rw [hder.deriv]
  field_simp
  ring

end CollapseTimeOfACircularVia
